import Mathlib

/-!
# Current steering in a square-law MOS differential pair

Two identical NMOS transistors, M1 and M2, have their sources joined and fed by an ideal tail current I. Each is either off or in saturation: transistor j carries I_j = ½βx_j² for x_j > 0, where x_j is its gate-source voltage minus a constant threshold and β = μC_ox·W/L. While both conduct, the differential gate voltage v fixes x₁ − x₂ = v, and the tail fixes ½β(x₁² + x₂²) = I. M2 turns off at v = V_x = √(2I/β).

The theorems measure voltages in units of V_x: u = v/V_x, xa = x₁/V_x and xb = x₂/V_x. Both transistors conduct for |u| < 1, and there xa² − xb² equals (I₁ − I₂)/I. The expressions xa = (√(2 − u²) + u)/2 and xb = (√(2 − u²) − u)/2 are taken as hypotheses, with u > 0.
-/

open Real

namespace CurrentSteeringInASquareLaw

/-- For u > 0, the given normalized gate voltages above threshold, xa and xb, differ by the normalized differential gate voltage u. -/
theorem overdrive_difference_eq_gate_drive (u xa xb : ℝ) (hu : 0 < u) (exa : xa = (√(2 - u ^ 2) + u) / 2)
    (exb : xb = (√(2 - u ^ 2) - u) / 2) :
    xa - xb = u := by
  subst exb exa
  ring

/-- For u > 0, the given expressions satisfy xa² − xb² = u√(2 − u²). While both transistors conduct, this is the difference of the drain currents in units of the tail current. -/
theorem difference_of_squared_overdrives (u xa xb : ℝ) (hu : 0 < u) (exa : xa = (√(2 - u ^ 2) + u) / 2)
    (exb : xb = (√(2 - u ^ 2) - u) / 2) :
    xa ^ 2 - xb ^ 2 = u * √(2 - u ^ 2) := by
  subst exb exa
  ring

end CurrentSteeringInASquareLaw
